import Mathlib

/-!
# Steady removal rate in chemical-mechanical polishing of tungsten

A tungsten film is polished at uniform pressure pp, oxidizer concentration CC and sliding speed VV. Bare sites oxidize at rate ka = k_c·CC; oxidized sites are stripped at rate kb = k_m·pp·VV, losing metal thickness hh and becoming bare. Bare metal is not removed; k_c, k_m and hh are constants. The oxidized fraction (coverage) θ obeys dθ/dt = ka·(1−θ) − kb·θ. Its initial value is th0, its value at time tt is thsol, and its steady value is ths or covsym.

With aa = hh·k_c and bb = hh·k_m, the steady removal rate Rsym (thickness per time) is hh times the stripping rate times the steady coverage. The variable xx is 1/(pp·VV). In a rival model, where rubbing helps oxidation, aa is replaced by aa·pp·VV/(pp·VV+qq), with qq a positive constant; yriv is that model's reciprocal removal rate.
-/

open Real

namespace SteadyRemovalRateInChemicalMechanical

/-- The coverage thsol = ths + (th0 − ths)·exp(−(ka + kb)·tt), with ths = ka/(ka + kb), has time derivative ka·(1 − thsol) − kb·thsol, the oxidation term minus the stripping term. -/
theorem exponential_coverage_solves_rate_equation (ka kb tt th0 ths thsol : ℝ) (hka : 0 < ka) (hkb : 0 < kb) (htt : 0 < tt)
    (hth0 : 0 < th0) (eths : ths = ka / (ka + kb))
    (ethsol : thsol = ths + (th0 - ths) * exp ((-(ka + kb)) * tt)) :
    deriv (fun tt ↦ ka / (ka + kb) + (th0 - ka / (ka + kb)) * exp ((-(ka + kb)) * tt)) tt = ka * (1 - thsol) - kb * thsol := by
  subst ethsol eths
  have hder : HasDerivAt (fun tt ↦ ka / (ka + kb) + (th0 - ka / (ka + kb)) * exp ((-(ka + kb)) * tt)) _ tt :=
    (((hasDerivAt_id' _).const_mul (-(ka + kb))).exp.const_mul (th0 - ka / (ka + kb))).const_add (ka / (ka + kb))
  rw [hder.deriv]
  field_simp
  ring

/-- At time zero the exponential expression for the coverage equals th0. -/
theorem exponential_coverage_starts_at_initial_value (ka kb th0 : ℝ) (hka : 0 < ka) (hkb : 0 < kb) (hth0 : 0 < th0) :
    ka / (ka + kb) + (th0 - ka / (ka + kb)) * exp ((-(ka + kb)) * 0) = th0 := by
  norm_num

/-- The steady removal rate equals bb·pp·VV, the rate at which a fully covered surface would be stripped, times the steady coverage. -/
theorem removal_rate_eq_mechanical_rate_mul_coverage (hh aa bb CC pp VV Rsym covsym : ℝ) (hhh : 0 < hh) (haa : 0 < aa) (hbb : 0 < bb)
    (hCC : 0 < CC) (hpp : 0 < pp) (hVV : 0 < VV)
    (eRsym : Rsym = hh * (bb * pp * VV / hh) * (aa * CC / hh / (aa * CC / hh + bb * pp * VV / hh)))
    (ecovsym : covsym = aa * CC / (aa * CC + bb * pp * VV)) :
    Rsym = bb * pp * VV * covsym := by
  subst ecovsym eRsym
  field_simp

/-- The steady removal rate equals aa·CC, the rate at which a fully bare surface would be oxidized, times the steady bare fraction 1 − covsym. -/
theorem removal_rate_eq_chemical_rate_mul_bare_fraction (hh aa bb CC pp VV Rsym covsym : ℝ) (hhh : 0 < hh) (haa : 0 < aa) (hbb : 0 < bb)
    (hCC : 0 < CC) (hpp : 0 < pp) (hVV : 0 < VV)
    (eRsym : Rsym = hh * (bb * pp * VV / hh) * (aa * CC / hh / (aa * CC / hh + bb * pp * VV / hh)))
    (ecovsym : covsym = aa * CC / (aa * CC + bb * pp * VV)) :
    Rsym = aa * CC * (1 - covsym) := by
  subst ecovsym eRsym
  field_simp
  ring

/-- The reciprocal of the steady removal rate is the sum of the reciprocals of the chemical rate aa·CC and the mechanical rate bb·pp·VV. -/
theorem removal_rate_series_law (hh aa bb CC pp VV Rsym : ℝ) (hhh : 0 < hh) (haa : 0 < aa) (hbb : 0 < bb) (hCC : 0 < CC)
    (hpp : 0 < pp) (hVV : 0 < VV)
    (eRsym : Rsym = hh * (bb * pp * VV / hh) * (aa * CC / hh / (aa * CC / hh + bb * pp * VV / hh))) :
    1 / Rsym = 1 / (aa * CC) + 1 / (bb * pp * VV) := by
  subst eRsym
  field_simp
  ring

/-- At fixed pressure and concentration, the derivative of the reciprocal steady removal rate with respect to xx = 1/(pp·VV) is 1/bb. -/
theorem double_reciprocal_slope_eq_inverse_mechanical_constant (hh aa bb CC pp xx : ℝ) (hhh : 0 < hh) (haa : 0 < aa) (hbb : 0 < bb) (hCC : 0 < CC)
    (hpp : 0 < pp) (hxx : 0 < xx) :
    deriv (fun xx ↦ 1 / (hh * (bb * pp * (1 / (pp * xx)) / hh) * (aa * CC / hh / (aa * CC / hh + bb * pp * (1 / (pp * xx)) / hh)))) xx = 1 / bb := by
  have hder : HasDerivAt (fun xx ↦ 1 / (hh * (bb * pp * (1 / (pp * xx)) / hh) * (aa * CC / hh / (aa * CC / hh + bb * pp * (1 / (pp * xx)) / hh)))) _ xx :=
    (hasDerivAt_const _ 1).fun_div ((((((hasDerivAt_const _ 1).fun_div ((hasDerivAt_id' _).const_mul pp) (by positivity)).const_mul (bb * pp)).div_const hh).const_mul hh).fun_mul ((hasDerivAt_const _ (aa * CC / hh)).fun_div (((((hasDerivAt_const _ 1).fun_div ((hasDerivAt_id' _).const_mul pp) (by positivity)).const_mul (bb * pp)).div_const hh).const_add (aa * CC / hh)) (by positivity))) (by positivity)
  rw [hder.deriv]
  field_simp
  ring

/-- At fixed pressure and concentration, the logarithmic sensitivity of the steady removal rate to sliding speed, (VV/Rsym)·∂Rsym/∂VV, equals the steady coverage. -/
theorem speed_sensitivity_eq_coverage (hh aa bb CC pp VV Rsym covsym : ℝ) (hhh : 0 < hh) (haa : 0 < aa) (hbb : 0 < bb)
    (hCC : 0 < CC) (hpp : 0 < pp) (hVV : 0 < VV)
    (eRsym : Rsym = hh * (bb * pp * VV / hh) * (aa * CC / hh / (aa * CC / hh + bb * pp * VV / hh)))
    (ecovsym : covsym = aa * CC / (aa * CC + bb * pp * VV)) :
    VV * deriv (fun VV ↦ hh * (bb * pp * VV / hh) * (aa * CC / hh / (aa * CC / hh + bb * pp * VV / hh))) VV / Rsym = covsym := by
  subst ecovsym eRsym
  have hder : HasDerivAt (fun VV ↦ hh * (bb * pp * VV / hh) * (aa * CC / hh / (aa * CC / hh + bb * pp * VV / hh))) _ VV :=
    ((((hasDerivAt_id' _).const_mul (bb * pp)).div_const hh).const_mul hh).fun_mul ((hasDerivAt_const _ (aa * CC / hh)).fun_div ((((hasDerivAt_id' _).const_mul (bb * pp)).div_const hh).const_add (aa * CC / hh)) (by positivity))
  rw [hder.deriv]
  field_simp
  ring

/-- At fixed pressure and speed, the logarithmic sensitivity of the steady removal rate to oxidizer concentration, (CC/Rsym)·∂Rsym/∂CC, equals the steady bare fraction 1 − covsym. -/
theorem concentration_sensitivity_eq_bare_fraction (hh aa bb CC pp VV Rsym covsym : ℝ) (hhh : 0 < hh) (haa : 0 < aa) (hbb : 0 < bb)
    (hCC : 0 < CC) (hpp : 0 < pp) (hVV : 0 < VV)
    (eRsym : Rsym = hh * (bb * pp * VV / hh) * (aa * CC / hh / (aa * CC / hh + bb * pp * VV / hh)))
    (ecovsym : covsym = aa * CC / (aa * CC + bb * pp * VV)) :
    CC * deriv (fun CC ↦ hh * (bb * pp * VV / hh) * (aa * CC / hh / (aa * CC / hh + bb * pp * VV / hh))) CC / Rsym = 1 - covsym := by
  subst ecovsym eRsym
  have hder : HasDerivAt (fun CC ↦ hh * (bb * pp * VV / hh) * (aa * CC / hh / (aa * CC / hh + bb * pp * VV / hh))) _ CC :=
    ((((hasDerivAt_id' _).const_mul aa).div_const hh).fun_div ((((hasDerivAt_id' _).const_mul aa).div_const hh).add_const (bb * pp * VV / hh)) (by positivity)).const_mul (hh * (bb * pp * VV / hh))
  rw [hder.deriv]
  field_simp

/-- In the rival model, the reciprocal removal rate at fixed concentration is a straight line in xx, with intercept 1/(aa·CC) and slope 1/bb + qq/(aa·CC). -/
theorem rival_model_reciprocal_rate_is_straight_line (aa bb CC qq xx yriv : ℝ) (haa : 0 < aa) (hbb : 0 < bb) (hCC : 0 < CC) (hqq : 0 < qq)
    (hxx : 0 < xx) (eyriv : yriv = 1 / (aa * CC * (1 / xx) / (1 / xx + qq)) + xx / bb) :
    yriv = 1 / (aa * CC) + (1 / bb + qq / (aa * CC)) * xx := by
  subst eyriv
  field_simp
  ring

end SteadyRemovalRateInChemicalMechanical
